import Mathlib

/-!
# Total momentum and invariant weights of a diatomic molecule under a Nosé–Hoover thermostat

A free CO molecule on a line is modelled as classical masses m1, m2 with positions r1, r2 and momenta p1, p2, joined by a harmonic spring (force constant kap, rest length ell). The stretch is x = r2−r1−ell; the forces on atoms 1 and 2 are F1 = kap·x and −F1. A Nosé–Hoover thermostat has coordinate eta, momentum pe, mass parameter Qm and friction coefficient xi = d(eta)/dt = pe/Qm. The momenta have time derivatives p1dot = F1−xi·p1 and p2dot = −F1−xi·p2, and d(pe)/dt = p1²/m1+p2²/m2−2·th, where th is Boltzmann's constant times the thermostat temperature. P is the total momentum, Mt the total mass, mured or mu the reduced mass, and prel or p the relative momentum. Etil is the energy that would be conserved under the false assumption that P stays constant, with P² = Mt·th.
-/

open Real

namespace TotalMomentumAndInvariantWeightsOf

/-- The kinetic energy of the two atoms equals the centre-of-mass kinetic energy plus the kinetic energy of the relative motion with the reduced mass. -/
theorem kinetic_energy_splits_into_centre_of_mass_and_relative_parts (m1 m2 p1 p2 mured prel : ℝ) (hm1 : 0 < m1) (hm2 : 0 < m2)
    (emured : mured = m1 * m2 / (m1 + m2)) (eprel : prel = mured * (p2 / m2 - p1 / m1)) :
    (p1 + p2) ^ 2 / (2 * (m1 + m2)) + prel ^ 2 / (2 * mured) = p1 ^ 2 / (2 * m1) + p2 ^ 2 / (2 * m2) := by
  subst eprel emured
  field_simp
  ring

/-- For the flow in (x, p, eta, pe), which omits the total momentum as a variable, the p term and the eta term of the stationary continuity equation cancel for the weight exp(eta). -/
theorem continuity_terms_cancel_for_weight_exp_eta_without_drift_variable (kap Qm x p eta pe : ℝ) (hkap : 0 < kap) (hQm : 0 < Qm) :
    deriv (fun p ↦ exp eta * ((-kap) * x - pe / Qm * p)) p = -deriv (fun eta ↦ exp eta * (pe / Qm)) eta := by
  have hder1 : HasDerivAt (fun p ↦ exp eta * ((-kap) * x - pe / Qm * p)) _ p :=
    (((hasDerivAt_id' _).const_mul (pe / Qm)).const_sub ((-kap) * x)).const_mul (exp eta)
  have hder2 : HasDerivAt (fun eta ↦ exp eta * (pe / Qm)) _ eta :=
    (hasDerivAt_id' _).exp.mul_const (pe / Qm)
  rw [hder1.deriv, hder2.deriv]
  ring

/-- The extended energy, made of the molecule's energy, pe²/(2·Qm) and 2·th·eta, exceeds Etil by exactly P²/(2·Mt) + th·eta, a difference that may have either sign. -/
theorem extended_energy_minus_constant_drift_energy (kap Qm th Mt mu P x p eta pe Etil : ℝ) (hkap : 0 < kap) (hQm : 0 < Qm) (hth : 0 < th)
    (hMt : 0 < Mt) (hmu : 0 < mu) (hP : 0 < P)
    (eEtil : Etil = p ^ 2 / (2 * mu) + kap * x ^ 2 / 2 + pe ^ 2 / (2 * Qm) + th * eta) :
    P ^ 2 / (2 * Mt) + p ^ 2 / (2 * mu) + kap * x ^ 2 / 2 + pe ^ 2 / (2 * Qm) + 2 * th * eta - Etil = P ^ 2 / (2 * Mt) + th * eta := by
  subst eEtil
  ring

/-- The spring forces cancel in the sum of the momentum equations, but the friction terms add: the total momentum changes at the rate −xi·(p1 + p2). -/
theorem total_momentum_rate_is_thermostat_friction (kap Qm ell r1 r2 p1 p2 pe F1 xi p1dot p2dot : ℝ) (hkap : 0 < kap) (hQm : 0 < Qm)
    (hell : 0 < ell) (eF1 : F1 = kap * (r2 - r1 - ell)) (exi : xi = pe / Qm)
    (ep1dot : p1dot = F1 - xi * p1) (ep2dot : p2dot = (-F1) - xi * p2) :
    p1dot + p2dot = (-xi) * (p1 + p2) := by
  subst ep2dot ep1dot exi eF1
  ring

/-- Along the equations of motion, the rate of change of (p1 + p2)·exp(eta) through the two momenta is the negative of its rate of change through eta. -/
theorem total_momentum_times_exp_eta_has_zero_rate (kap Qm ell r1 r2 p1 p2 eta pe F1 xi p1dot p2dot : ℝ) (hkap : 0 < kap) (hQm : 0 < Qm)
    (hell : 0 < ell) (eF1 : F1 = kap * (r2 - r1 - ell)) (exi : xi = pe / Qm)
    (ep1dot : p1dot = F1 - xi * p1) (ep2dot : p2dot = (-F1) - xi * p2) :
    deriv (fun p1 ↦ (p1 + p2) * exp eta) p1 * p1dot + deriv (fun p2 ↦ (p1 + p2) * exp eta) p2 * p2dot = (-deriv (fun eta ↦ (p1 + p2) * exp eta) eta) * xi := by
  subst ep2dot ep1dot exi eF1
  have hder1 : HasDerivAt (fun p1 ↦ (p1 + p2) * exp eta) _ p1 :=
    ((hasDerivAt_id' _).add_const p2).mul_const (exp eta)
  have hder2 : HasDerivAt (fun p2 ↦ (p1 + p2) * exp eta) _ p2 :=
    ((hasDerivAt_id' _).const_add p1).mul_const (exp eta)
  have hder3 : HasDerivAt (fun eta ↦ (p1 + p2) * exp eta) _ eta :=
    (hasDerivAt_id' _).exp.const_mul (p1 + p2)
  rw [hder1.deriv, hder2.deriv, hder3.deriv]
  ring

/-- The time derivative of the relative momentum, formed by the chain rule, equals the spring force −kap·(r2 − r1 − ell) plus the friction term −xi·prel. -/
theorem relative_momentum_rate_is_spring_force_plus_friction (m1 m2 kap Qm ell r1 r2 p1 p2 pe F1 xi p1dot p2dot mured prel : ℝ) (hm1 : 0 < m1)
    (hm2 : 0 < m2) (hkap : 0 < kap) (hQm : 0 < Qm) (hell : 0 < ell)
    (eF1 : F1 = kap * (r2 - r1 - ell)) (exi : xi = pe / Qm) (ep1dot : p1dot = F1 - xi * p1)
    (ep2dot : p2dot = (-F1) - xi * p2) (emured : mured = m1 * m2 / (m1 + m2))
    (eprel : prel = mured * (p2 / m2 - p1 / m1)) :
    deriv (fun p1 ↦ m1 * m2 / (m1 + m2) * (p2 / m2 - p1 / m1)) p1 * p1dot + deriv (fun p2 ↦ m1 * m2 / (m1 + m2) * (p2 / m2 - p1 / m1)) p2 * p2dot = (-kap) * (r2 - r1 - ell) - xi * prel := by
  subst eprel emured ep2dot ep1dot exi eF1
  have hder1 : HasDerivAt (fun p1 ↦ m1 * m2 / (m1 + m2) * (p2 / m2 - p1 / m1)) _ p1 :=
    (((hasDerivAt_id' _).div_const m1).const_sub (p2 / m2)).const_mul (m1 * m2 / (m1 + m2))
  have hder2 : HasDerivAt (fun p2 ↦ m1 * m2 / (m1 + m2) * (p2 / m2 - p1 / m1)) _ p2 :=
    (((hasDerivAt_id' _).div_const m2).sub_const (p1 / m1)).const_mul (m1 * m2 / (m1 + m2))
  rw [hder1.deriv, hder2.deriv]
  field_simp
  ring

/-- For the flow in (x, p, P, eta, pe), with friction on both p and P, the p and P terms of the stationary continuity equation together cancel the eta term for the weight exp(2·eta). The x and pe terms are entered as zeros. -/
theorem continuity_terms_cancel_for_weight_exp_two_eta_with_damped_drift (kap Qm P x p eta pe : ℝ) (hkap : 0 < kap) (hQm : 0 < Qm) (hP : 0 < P) :
    0 + deriv (fun p ↦ exp (2 * eta) * ((-kap) * x - pe / Qm * p)) p + deriv (fun P ↦ (-exp (2 * eta)) * (pe / Qm) * P) P + 0 = -deriv (fun eta ↦ exp (2 * eta) * (pe / Qm)) eta := by
  have hder1 : HasDerivAt (fun p ↦ exp (2 * eta) * ((-kap) * x - pe / Qm * p)) _ p :=
    (((hasDerivAt_id' _).const_mul (pe / Qm)).const_sub ((-kap) * x)).const_mul (exp (2 * eta))
  have hder2 : HasDerivAt (fun P ↦ (-exp (2 * eta)) * (pe / Qm) * P) _ P :=
    (hasDerivAt_id' _).const_mul ((-exp (2 * eta)) * (pe / Qm))
  have hder3 : HasDerivAt (fun eta ↦ exp (2 * eta) * (pe / Qm)) _ eta :=
    ((hasDerivAt_id' _).const_mul 2).exp.mul_const (pe / Qm)
  rw [hder1.deriv, hder2.deriv, hder3.deriv]
  ring

end TotalMomentumAndInvariantWeightsOf
